import Mathlib

/-!
# Discharge of an SRAM bitline by cells with finite output resistance

In a current-summing SRAM column, k identical cells discharge a bitline of constant capacitance C. The bitline is precharged to the voltage VD, measured from ground, and then disconnected from the supply. At bitline voltage V each conducting cell draws the current J·(1 + V/Ve). Here J is the cell current extrapolated to V = 0, and Ve is the positive voltage that sets the slope J/Ve of the cell current against V. The other cells draw no current. The time since the start of the discharge is tau, and Vt is the bitline voltage at that time, given by (VD + Ve)·exp(−k·J·tau/(C·Ve)) − Ve. The number k is treated as a positive real number.
-/

open Real

namespace DischargeOfAnSramBitlineBy

/-- For the exponential bitline voltage, C times the time derivative at tau equals minus the total current that the k conducting cells draw at the voltage Vt. -/
theorem bitline_voltage_satisfies_discharge_equation (tau VD Ve J C k Vt : ℝ) (htau : 0 < tau) (hVD : 0 < VD) (hVe : 0 < Ve) (hJ : 0 < J)
    (hC : 0 < C) (hk : 0 < k) (eVt : Vt = (VD + Ve) * exp ((-k) * J * tau / (C * Ve)) - Ve) :
    C * deriv (fun tau ↦ (VD + Ve) * exp ((-k) * J * tau / (C * Ve)) - Ve) tau = (-k) * J * (1 + Vt / Ve) := by
  subst eVt
  have hder : HasDerivAt (fun tau ↦ (VD + Ve) * exp ((-k) * J * tau / (C * Ve)) - Ve) _ tau :=
    ((((hasDerivAt_id' _).const_mul ((-k) * J)).div_const (C * Ve)).exp.const_mul (VD + Ve)).sub_const Ve
  rw [hder.deriv]
  field_simp
  ring

/-- At time zero the exponential expression for the bitline voltage equals the precharge voltage VD. -/
theorem bitline_voltage_at_time_zero_eq_precharge (VD Ve J C k : ℝ) (hVD : 0 < VD) (hVe : 0 < Ve) (hJ : 0 < J) (hC : 0 < C) (hk : 0 < k) :
    (VD + Ve) * exp ((-k) * J * 0 / (C * Ve)) - Ve = VD := by
  norm_num

end DischargeOfAnSramBitlineBy
